import Mathlib

/-!
# Initial value and slope of the broken Si–H bond density with repassivation

At an oxide interface under constant stress, Si–H bonds break and release hydrogen, which stays at the interface and can passivate broken bonds again. N0 is the density of bonds per unit area, and k is the constant rate at which each intact bond breaks, releasing one hydrogen atom. Repassivation consumes one mobile atom per bond, and its rate per unit area is g times the density of broken bonds times the density of mobile hydrogen. Hydrogen has no other source or sink, and the densities are uniform. At time t = 0 all bonds are intact and there is no mobile hydrogen. With D = √(k² + 4·k·g·N0), the density of broken bonds at time t is then 2·k·N0·sinh(D·t/2) / (k·sinh(D·t/2) + D·cosh(D·t/2)).
-/

open Real

namespace InitialValueAndSlopeOfThe

/-- The formula for the density of broken bonds gives zero at t = 0. -/
theorem broken_bond_density_at_start_eq_zero (k g N0 : ℝ) (hk : 0 < k) (hg : 0 < g) (hN0 : 0 < N0)
    (hne : k * sinh (√(k ^ 2 + 4 * k * g * N0) * 0 / 2) + √(k ^ 2 + 4 * k * g * N0) * cosh (√(k ^ 2 + 4 * k * g * N0) * 0 / 2) ≠ 0) :
    2 * k * N0 * sinh (√(k ^ 2 + 4 * k * g * N0) * 0 / 2) / (k * sinh (√(k ^ 2 + 4 * k * g * N0) * 0 / 2) + √(k ^ 2 + 4 * k * g * N0) * cosh (√(k ^ 2 + 4 * k * g * N0) * 0 / 2)) = 0 := by
  norm_num

/-- The time derivative of the formula for the density of broken bonds at t = 0 is k·N0, the breaking rate per bond times the density of bonds. -/
theorem initial_slope_of_broken_bond_density (k g N0 : ℝ) (hk : 0 < k) (hg : 0 < g) (hN0 : 0 < N0)
    (hne : k * sinh (√(k ^ 2 + 4 * k * g * N0) * 0 / 2) + √(k ^ 2 + 4 * k * g * N0) * cosh (√(k ^ 2 + 4 * k * g * N0) * 0 / 2) ≠ 0) :
    deriv (fun t ↦ 2 * k * N0 * sinh (√(k ^ 2 + 4 * k * g * N0) * t / 2) / (k * sinh (√(k ^ 2 + 4 * k * g * N0) * t / 2) + √(k ^ 2 + 4 * k * g * N0) * cosh (√(k ^ 2 + 4 * k * g * N0) * t / 2))) 0 = k * N0 := by
  have hder : HasDerivAt (fun t ↦ 2 * k * N0 * sinh (√(k ^ 2 + 4 * k * g * N0) * t / 2) / (k * sinh (√(k ^ 2 + 4 * k * g * N0) * t / 2) + √(k ^ 2 + 4 * k * g * N0) * cosh (√(k ^ 2 + 4 * k * g * N0) * t / 2))) _ 0 :=
    ((((hasDerivAt_id' _).const_mul (√(k ^ 2 + 4 * k * g * N0))).div_const 2).sinh.const_mul (2 * k * N0)).fun_div (((((hasDerivAt_id' _).const_mul (√(k ^ 2 + 4 * k * g * N0))).div_const 2).sinh.const_mul k).fun_add ((((hasDerivAt_id' _).const_mul (√(k ^ 2 + 4 * k * g * N0))).div_const 2).cosh.const_mul (√(k ^ 2 + 4 * k * g * N0)))) (by positivity)
  rw [hder.deriv]
  simp only [Real.sinh_eq, Real.cosh_eq, Real.tanh_eq_sinh_div_cosh]
  field_simp
  ring

end InitialValueAndSlopeOfThe
